import Mathlib

/-!
# Electric field in a corner between a conducting wall and a charged floor

A conducting wall (x = 0, y > 0) at zero potential meets an insulating floor (y = 0, x > 0) at the uniform potential ΔV > 0. The corner is taken as unbounded and free of space charge. The potential between the two faces is taken to be φ = (2ΔV/π) arctan(x/y).

In the theorems, x is the distance from the wall and y the height above the floor, both positive. The potential appears divided by ΔV, as 2/π · arctan(x/y). Its negative derivative with respect to x or y is therefore the electric field component in that direction divided by ΔV, which is also the force component on a singly charged positive ion divided by eΔV, where e is the elementary charge.
-/

open Real

namespace ElectricFieldInACornerBetween

/-- For the given corner potential, the x-component of the electric field divided by ΔV is −(2/π) · y/(x² + y²). It points towards the wall. -/
theorem corner_field_component_perpendicular_to_wall (x y : ℝ) (hx : 0 < x) (hy : 0 < y) :
    -deriv (fun x ↦ 2 / π * arctan (x / y)) x = (-(2 / π)) * y / (x ^ 2 + y ^ 2) := by
  have hder : HasDerivAt (fun x ↦ 2 / π * arctan (x / y)) _ x :=
    ((hasDerivAt_id' _).div_const y).arctan.const_mul (2 / π)
  rw [hder.deriv]
  field_simp
  ring

/-- For the given corner potential, the y-component of the electric field divided by ΔV is (2/π) · x/(x² + y²). It points away from the floor. -/
theorem corner_field_component_perpendicular_to_floor (x y : ℝ) (hx : 0 < x) (hy : 0 < y) :
    -deriv (fun y ↦ 2 / π * arctan (x / y)) y = 2 / π * x / (x ^ 2 + y ^ 2) := by
  have hder : HasDerivAt (fun y ↦ 2 / π * arctan (x / y)) _ y :=
    ((hasDerivAt_const _ x).fun_div (hasDerivAt_id' _) (by positivity)).arctan.const_mul (2 / π)
  rw [hder.deriv]
  field_simp
  ring

end ElectricFieldInACornerBetween
